import Mathlib

/-!
# Stop band of the extremely asymmetric Bragg reflection near the critical angle

A σ-polarised plane wave strikes a perfect, nonabsorbing crystal at a glancing angle αᵢ comparable with the small critical angle θc. Each Bloch wave consists of a refracted and a diffracted plane wave, coupled by the susceptibility's Fourier coefficient χₕ. The kinematic exit angle β is not small.

The symbol u is the refracted wave vector's component along the inward normal, divided by the vacuum wavenumber; p is the small value of u solving the diffracted wave's dispersion relation without coupling; ep = |χₕ|²/(2 sin β). To leading order the three small roots of the dispersion relation obey (u² − s)(u − p) = −ep, with s = sin²αᵢ − θc². Equivalently s = S(u) = u² + ep/(u − p). Band edges are stationary values of S at fixed p and ep. A real small root carries an inward energy flux proportional to J = u − ep/(2(u − p)²).
-/

open Real

namespace StopBandOfTheExtremelyAsymmetric

/-- For positive u, p and ep with u ≠ p, half the derivative of S(u) = u² + ep/(u − p) with respect to u equals the flux expression J = u − ep/(2(u − p)²). -/
theorem half_deriv_dispersion_eq_flux (u p ep : ℝ) (hu : 0 < u) (hp : 0 < p) (hep : 0 < ep) (hne : u - p ≠ 0)
    (hne1 : 2 * (u - p) ^ 2 ≠ 0) :
    deriv (fun u ↦ u ^ 2 + ep / (u - p)) u / 2 = u - ep / (2 * (u - p) ^ 2) := by
  have hder : HasDerivAt (fun u ↦ u ^ 2 + ep / (u - p)) _ u :=
    ((hasDerivAt_id' _).fun_pow 2).fun_add ((hasDerivAt_const _ ep).fun_div ((hasDerivAt_id' _).sub_const p) hne)
  rw [hder.deriv]
  field_simp
  ring

/-- For p > 0, the expression 2u(u − p)², the left side of the band-edge condition 2u(u − p)² = ep, takes the value 8p³/27 at u = p/3. -/
theorem stationarity_lhs_at_third_of_p (p : ℝ) (hp : 0 < p) :
    2 * (p / 3) * (p / 3 - p) ^ 2 = 8 * p ^ 3 / 27 := by
  ring

/-- For positive p and ep, the expression 2pv + ep/v, which is S(p + v) − p² with the term v² dropped, equals 4pδ at v = δ = √(ep/(2p)), the upper edge of the stop band in this approximation. -/
theorem upper_band_edge_offset_eq_four_p_delta (p ep : ℝ) (hp : 0 < p) (hep : 0 < ep) :
    2 * p * √(ep / (2 * p)) + ep / √(ep / (2 * p)) = 4 * p * √(ep / (2 * p)) := by
  grind

end StopBandOfTheExtremelyAsymmetric
